import Mathlib

/-!
# Duality and the ends of the critical phase in the Z_N Villain model

In the Z_N Villain model, each site of a square lattice carries one of N equally spaced angles. The number N is written P and treated as a positive real number. Assume that, over an interval of couplings, the long-distance behaviour is that of a Gaussian field with stiffness K > 0, and that this interval ends where vortices or locking to the N angles destabilise it. Spin correlations there decay with distance r as r^(−η), with η = 1/(2πK). Vortices are irrelevant for K > 2/π and locking is irrelevant for K < P²/(8π), so for P > 4 these thresholds bound a critical phase. Duality maps the stiffness K to P²/(4π²K). The theorems take these expressions as given and prove algebraic relations among them.
-/

open Real

namespace DualityAndTheEndsOfThe

/-- The exponent η = 1/(2πK) at stiffness K, multiplied by the exponent at the dual stiffness P²/(4π²K), equals 1/P². -/
theorem product_of_dual_correlation_exponents (K P : ℝ) (hK : 0 < K) (hP : 0 < P) :
    1 / (2 * π * K) * (1 / (2 * π * (P ^ 2 / (4 * π ^ 2 * K)))) = 1 / P ^ 2 := by
  field_simp
  ring

/-- At the locking threshold K = P²/(8π), the exponent η = 1/(2πK) equals 4/P². -/
theorem correlation_exponent_at_locking_threshold (P : ℝ) (hP : 0 < P) :
    1 / (2 * π * (P ^ 2 / (8 * π))) = 4 / P ^ 2 := by
  field_simp
  ring

/-- The vortex threshold stiffness 2/π times the locking threshold stiffness P²/(8π) equals P²/(4π²), the value that duality gives for the product of a stiffness and its dual. -/
theorem product_of_vortex_and_locking_thresholds (P : ℝ) (hP : 0 < P) :
    2 / π * (P ^ 2 / (8 * π)) = P ^ 2 / (4 * π ^ 2) := by
  ring

end DualityAndTheEndsOfThe
